import Mathlib

/-!
# Steady electron flow through a trap between two electrodes

An insulating film between a cathode and an anode contains a trap with one non-degenerate electron state, which holds zero or one electron. The trap exchanges electrons with both electrodes. Its transfer rate is a with the cathode and b with the anode. At the energy of transfer, the electrode states have occupation fL at the cathode and fR at the anode. The mean occupation of the trap is n, and its steady-state value n = (a·fL + b·fR)/(a + b) is taken as a premise. The net electron flow is a·(fL − n) from the cathode into the trap and b·(n − fR) from the trap into the anode. Both rates and both electrode occupations are assumed positive.
-/

open Real

namespace SteadyElectronFlowThroughATrap

/-- At the steady occupation of the trap, the net electron flow from the cathode into the trap is the product of the two transfer rates divided by their sum, times the difference fL − fR of the electrode occupations. -/
theorem net_flow_from_cathode_into_trap (a b fL fR n : ℝ) (ha : 0 < a) (hb : 0 < b) (hfL : 0 < fL) (hfR : 0 < fR)
    (en : n = (a * fL + b * fR) / (a + b)) :
    a * (fL - n) = a * b * (fL - fR) / (a + b) := by
  subst en
  field_simp
  ring

/-- At the steady occupation of the trap, the net electron flow from the trap into the anode is a·b·(fL − fR)/(a + b). -/
theorem net_flow_from_trap_into_anode (a b fL fR n : ℝ) (ha : 0 < a) (hb : 0 < b) (hfL : 0 < fL) (hfR : 0 < fR)
    (en : n = (a * fL + b * fR) / (a + b)) :
    b * (n - fR) = a * b * (fL - fR) / (a + b) := by
  subst en
  field_simp
  ring

end SteadyElectronFlowThroughATrap
